import Mathlib

/-!
# Moments and energy of a screened Coulomb level

A particle in a screened Coulomb potential has, in scaled units, the Hamiltonian H = −½∇² − exp(−lam·r)/r. For a bound level with quantum numbers n and l, L stands for l(l+1) and is taken positive. Premises are that the radial function is differentiable in lam and that the moments ⟨rᵏ⟩ have asymptotic power series for lam → 0⁺. M1, M2 and M3 are ⟨r⟩, ⟨r²⟩ and ⟨r³⟩ at lam = 0. M12 is the coefficient of lam² in ⟨r⟩, and e4 that of lam⁴ in the energy. For levels with l = n − 1, including l = 0, q is n, and m1, m2, m3 are ⟨r⟩, ⟨r²⟩, ⟨r³⟩ at lam = 0. Separately, an s-state trial function (l = 0) with r·R(r) ∝ r·exp(−β·r) has the mean energy β²/2 − 4β³/(2β + lam)².
-/

open Real

namespace MomentsAndEnergyOfAScreened

/-- The closed forms of the Coulomb moments ⟨r⟩ and ⟨r²⟩ satisfy the k = 2 moment recursion at lam = 0. -/
theorem coulomb_moments_satisfy_recursion_k_two (n L M1 M2 : ℝ) (hn : 0 < n) (hL : 0 < L) (eM1 : M1 = (3 * n ^ 2 - L) / 2)
    (eM2 : M2 = n ^ 2 * (5 * n ^ 2 + 1 - 3 * L) / 2) :
    (-3) * M2 / n ^ 2 = (-5) * M1 + 2 * L - 3 / 2 := by
  subst eM2 eM1
  field_simp
  ring

/-- The closed forms of the Coulomb moments ⟨r⟩, ⟨r²⟩ and ⟨r³⟩ satisfy the k = 3 moment recursion at lam = 0. -/
theorem coulomb_moments_satisfy_recursion_k_three (n L M1 M2 M3 : ℝ) (hn : 0 < n) (hL : 0 < L) (eM1 : M1 = (3 * n ^ 2 - L) / 2)
    (eM2 : M2 = n ^ 2 * (5 * n ^ 2 + 1 - 3 * L) / 2)
    (eM3 : M3 = n ^ 2 * (35 * n ^ 4 + 25 * n ^ 2 - 30 * n ^ 2 * L + 3 * L ^ 2 - 6 * L) / 8) :
    (-4) * M3 / n ^ 2 = (-7) * M2 + 3 * (L - 2) * M1 := by
  subst eM3 eM2 eM1
  field_simp
  ring

/-- The closed form of M12, together with those of M1 and M2, satisfies the k = 1 moment recursion at order lam². -/
theorem second_order_mean_radius_satisfies_recursion (n L M1 M12 M2 : ℝ) (hn : 0 < n) (hL : 0 < L) (eM1 : M1 = (3 * n ^ 2 - L) / 2)
    (eM12 : M12 = n ^ 2 * (7 * n ^ 4 + 5 * n ^ 2 - 3 * L ^ 2) / 8)
    (eM2 : M2 = n ^ 2 * (5 * n ^ 2 + 1 - 3 * L) / 2) :
    (-2) * M12 / n ^ 2 - 2 * M1 ^ 2 = (-L) * M1 / 2 - 5 * M2 / 2 := by
  subst eM2 eM12 eM1
  field_simp
  ring

/-- For l = n − 1, q/2 times the Coulomb covariance of r and r² equals the closed form of M12 at n = q and L = q(q − 1). -/
theorem second_order_mean_radius_from_covariance_for_maximal_l (q m1 m2 m3 : ℝ) (hq : 0 < q) (em1 : m1 = (2 * q + 1) * q / 2)
    (em2 : m2 = (2 * q + 2) * (2 * q + 1) * q ^ 2 / 4)
    (em3 : m3 = (2 * q + 3) * (2 * q + 2) * (2 * q + 1) * q ^ 3 / 8) :
    q * (m3 - m1 * m2) / 2 = q ^ 2 * (7 * q ^ 4 + 5 * q ^ 2 - 3 * (q * (q - 1)) ^ 2) / 8 := by
  subst em3 em2 em1
  ring

/-- With the closed forms of M12 and M3, the combination −M12/4 − M3/24 equals the closed form of the fourth-order energy coefficient e4. -/
theorem fourth_order_energy_coefficient_from_moments (n L M12 M3 e4 : ℝ) (hn : 0 < n) (hL : 0 < L)
    (eM12 : M12 = n ^ 2 * (7 * n ^ 4 + 5 * n ^ 2 - 3 * L ^ 2) / 8)
    (eM3 : M3 = n ^ 2 * (35 * n ^ 4 + 25 * n ^ 2 - 30 * n ^ 2 * L + 3 * L ^ 2 - 6 * L) / 8)
    (ee4 : e4 = (-n ^ 2) * (77 * n ^ 4 + 55 * n ^ 2 - 30 * n ^ 2 * L - 15 * L ^ 2 - 6 * L) / 192) :
    (-M12) / 4 - M3 / 24 = e4 := by
  subst ee4 eM3 eM12
  ring

/-- At β = lam/2, the mean energy of the s-state trial function equals −lam(1 − lam)/8. -/
theorem trial_energy_at_half_screening_parameter (lam : ℝ) (hlam : 0 < lam) :
    (lam / 2) ^ 2 / 2 - 4 * (lam / 2) ^ 3 / (2 * (lam / 2) + lam) ^ 2 = (-lam) * (1 - lam) / 8 := by
  field_simp
  ring

end MomentsAndEnergyOfAScreened
